import Mathlib

/-!
# Variable-retention-time cells tested at intervals: bad-state probability and discovery deficit

Variable-retention-time cells, all initially good, switch independently: good to bad at constant rate 1/τ, back at rate 1/τ′ = (1−f)/(fτ). The long-run bad fraction f (ff in the theorems) is common to all cells; τ is log-uniform between t₁ and t₂, with A cells per factor e. Continuous watching discovers cells at rate r(t) = A[exp(−t/t₂) − exp(−t/t₁)]/t. Instantaneous, error-free tests at interval Δ leave a deficit of switched but undiscovered cells. After n tests (t = nΔ), for m = nf ≫ 1, its first-order term in 1/m is D₁ = −δt·r′(t), with δ = Δ(1−f)/(2f); D₂ is the second-order term.

In the first theorem, x is the time s since a cell was seen good, and y is τ. In the second, x is t, a is t₁ and b is t₂. In the third, x is m.
-/

open Real

namespace VariableRetentionTimeCellsTestedAt

/-- For positive s, τ and f, the bad-state probability P(s) = f[1 − exp(−s/(fτ))] satisfies the two-state rate equation dP/ds = (1 − P)/τ − P(1 − f)/(fτ). -/
theorem bad_state_probability_satisfies_rate_equation (x y ff : ℝ) (hx : 0 < x) (hy : 0 < y) (hff : 0 < ff) :
    deriv (fun x ↦ ff * (1 - exp ((-x) / (ff * y)))) x = (1 - ff * (1 - exp ((-x) / (ff * y)))) / y - ff * (1 - exp ((-x) / (ff * y))) * (1 - ff) / (ff * y) := by
  have hder : HasDerivAt (fun x ↦ ff * (1 - exp ((-x) / (ff * y)))) _ x :=
    (((hasDerivAt_id' _).fun_neg.div_const (ff * y)).exp.const_sub 1).const_mul ff
  rw [hder.deriv]
  field_simp
  ring

/-- For positive t, t₁ and t₂, −t times the time derivative of r(t)/A equals [(1 + t/t₂)exp(−t/t₂) − (1 + t/t₁)exp(−t/t₁)]/t. This is the first-order deficit D₁ divided by Aδ. -/
theorem first_order_deficit_from_discovery_rate_derivative (x a b : ℝ) (hx : 0 < x) (ha : 0 < a) (hb : 0 < b) :
    (-x) * deriv (fun x ↦ (exp ((-x) / b) - exp ((-x) / a)) / x) x = ((1 + x / b) * exp ((-x) / b) - (1 + x / a) * exp ((-x) / a)) / x := by
  have hder : HasDerivAt (fun x ↦ (exp ((-x) / b) - exp ((-x) / a)) / x) _ x :=
    (((hasDerivAt_id' _).fun_neg.div_const b).exp.fun_sub ((hasDerivAt_id' _).fun_neg.div_const a).exp).fun_div (hasDerivAt_id' _) (by positivity)
  rw [hder.deriv]
  field_simp
  ring

/-- Take the deficit terms in their forms for t₁ ≪ t ≪ t₂, D₁/A = (1 − f)/(2m) and D₂/A = (1 − f)(5 − f)/(12m²). For positive m and f and nonzero D₁, their ratio D₂/D₁ is (5 − f)/(6m). -/
theorem ratio_of_second_to_first_order_deficit (x ff : ℝ) (hx : 0 < x) (hff : 0 < ff) (hne : (1 - ff) / (2 * x) ≠ 0) :
    (1 - ff) * (5 - ff) / (12 * x ^ 2) / ((1 - ff) / (2 * x)) = (5 - ff) / (6 * x) := by
  grind

end VariableRetentionTimeCellsTestedAt
